import Mathlib

/-!
# The Kisliuk law for precursor-mediated adsorption of CO on Ni(100)

In this model, CO chemisorbs irreversibly on initially clean Ni(100) (N sites per area, constant flux J) through a mobile precursor, trapped with probability ξ. Precursors do not interact. Each visited site is independently filled with probability x, the coverage, which is constant during one precursor's life.

The precursor's first-order rate constants for chemisorption, hopping and desorption are ra, rm, rd. Over an empty site these events have probabilities pas, pms, pds; over a filled site only hopping (probability qms) and desorption (qds) occur.

The sticking probability follows the Kisliuk law s = s₀(1−x)/(1−x+Kx), with s₀ = ξ·pas/(pas+pds) and K = qds/(pas+pds). Ksym is K expressed through rate constants; kk is K as a free parameter. The site balance N·dx/dt = Js gives the uptake curve t/t₀ = (1−K)x − K·ln(1−x), with exposure time t and t₀ = N/(s₀J); uu is the reduced time t/t₀.
-/

open Real

namespace TheKisliukLawForPrecursorMediated

/-- The probability that a precursor eventually chemisorbs, (1−x)·pas/(1 − (1−x)·pms − x·qms), equals (1−x)·pas/((1−x)(pas+pds) + x·qds), provided both denominators are nonzero. -/
theorem chemisorption_probability_without_hop_terms (ra rd rm x pas pds pms qds qms : ℝ) (hra : 0 < ra) (hrd : 0 < rd) (hrm : 0 < rm)
    (hx : 0 < x) (hne : 1 - (1 - x) * pms - x * qms ≠ 0)
    (hne1 : (1 - x) * (pas + pds) + x * qds ≠ 0) (epas : pas = ra / (ra + rm + rd))
    (epds : pds = rd / (ra + rm + rd)) (epms : pms = rm / (ra + rm + rd))
    (eqds : qds = rd / (rm + rd)) (eqms : qms = rm / (rm + rd)) :
    (1 - x) * pas / (1 - (1 - x) * pms - x * qms) = (1 - x) * pas / ((1 - x) * (pas + pds) + x * qds) := by
  subst eqms eqds epms epds epas
  field_simp
  ring

/-- The probability pas/(pas+pds) that a precursor on the clean surface eventually chemisorbs, which is s₀/ξ, equals 1/(1 + rd/ra). It does not depend on the hopping rate constant. -/
theorem clean_surface_chemisorption_probability_from_rates (ra rd rm pas pds : ℝ) (hra : 0 < ra) (hrd : 0 < rd) (hrm : 0 < rm)
    (epas : pas = ra / (ra + rm + rd)) (epds : pds = rd / (ra + rm + rd)) :
    pas / (pas + pds) = 1 / (1 + rd / ra) := by
  subst epds epas
  field_simp

/-- For positive rate constants, the Kisliuk parameter qds/(pas+pds) equals 1 − 1/((1 + rd/ra)(1 + rd/rm)). -/
theorem kisliuk_parameter_from_rates (ra rd rm Ksym pas pds qds : ℝ) (hra : 0 < ra) (hrd : 0 < rd) (hrm : 0 < rm)
    (eKsym : Ksym = 1 - 1 / ((1 + rd / ra) * (1 + rd / rm)))
    (epas : pas = ra / (ra + rm + rd)) (epds : pds = rd / (ra + rm + rd))
    (eqds : qds = rd / (rm + rd)) :
    qds / (pas + pds) = Ksym := by
  subst eqds epds epas eKsym
  field_simp
  ring

/-- For K > 0 and positive coverage x ≠ 1, the derivative of the reduced time (1−K)x − K·ln(1−x) with respect to x is (1−x+Kx)/(1−x), which is s₀/s in the Kisliuk law. -/
theorem uptake_time_derivative_is_inverse_relative_sticking (kk x : ℝ) (hkk : 0 < kk) (hx : 0 < x) (hne : 1 - x ≠ 0) :
    deriv (fun x ↦ (1 - kk) * x - kk * log (1 - x)) x = (1 - x + kk * x) / (1 - x) := by
  have hder : HasDerivAt (fun x ↦ (1 - kk) * x - kk * log (1 - x)) _ x :=
    ((hasDerivAt_id' _).const_mul (1 - kk)).fun_sub ((((hasDerivAt_id' _).const_sub 1).log hne).const_mul kk)
  rw [hder.deriv]
  field_simp
  ring

end TheKisliukLawForPrecursorMediated
